import Mathlib

/-!
# Self-consistent edge bias in electron-beam shape correction

A line grating is written at fixed dose in a threshold resist, with a forward and a backscatter Gaussian as point-spread function. The pitch aa is much smaller than the backscatter range; lines and spaces are wider than a few forward ranges sg (1/e radius). The ratio of backscattered to forward energy is et, the drawn line density is r1, and the dose makes a grating of density r2 print on target without bias. A bias b pulls each edge inward, giving written density r1 − 2b/aa. To first order, the printed edge error is Δ = b₀ − (1 + κ)b, with b₀ = √π·sg·et·(r1 − r2) and κ = 2√π·sg·et/aa, and it vanishes at b₁ = b₀/(1 + κ). These expressions are taken as given. In the second theorem, y is a trial bias, z is the uncorrected edge error b₀, and kk is κ.
-/

open Real

namespace SelfConsistentEdgeBiasInElectron

/-- At the first-order bias b₁, the written density r1 − 2b₁/aa equals (r1 + κ·r2)/(1 + κ), the mean of the drawn and reference densities with weights 1 and κ. -/
theorem written_density_is_weighted_mean (sg aa et r1 r2 : ℝ) (hsg : 0 < sg) (haa : 0 < aa) (het : 0 < et) (hr1 : 0 < r1)
    (hr2 : 0 < r2) :
    r1 - 2 / aa * √π * sg * et * (r1 - r2) / (1 + 2 * √π * sg * et / aa) = (r1 + 2 * √π * sg * et / aa * r2) / (1 + 2 * √π * sg * et / aa) := by
  field_simp
  ring

/-- For positive y, z and kk, adding the first-order edge error z − (1 + kk)·y, divided by 1 + kk, to the trial bias y gives the first-order bias z/(1 + kk). -/
theorem scaled_correction_gives_first_order_bias (y z kk : ℝ) (hy : 0 < y) (hz : 0 < z) (hkk : 0 < kk) :
    y + (z - (1 + kk) * y) / (1 + kk) = z / (1 + kk) := by
  field_simp
  ring

end SelfConsistentEdgeBiasInElectron
